import Mathlib

/-!
# Ripple of equally spaced Gaussian implants: exponents of the corrections and scaling with spacing

Implants of equal dose and equal straggle y (standard deviation in depth) have projected ranges spaced by z, forming an infinite ladder. Each is a Gaussian in a uniform, unbounded host; the profiles add, and the atoms do not move after coming to rest. The relative ripple A is the difference between maximum and minimum concentration divided by twice the mean. With q = exp(−2π²y²/z²), the Fourier series of the profile gives A = 2(q + q⁹ + q²⁵ + …), which is taken as given here. Only the odd harmonics 2j + 1, with j = 0, 1, 2, …, contribute, each with the term 2q^((2j + 1)²). The leading amplitude is A_L = 2q, so the terms of A/A_L are powers of q with exponents (2j + 1)² − 1. In the theorems, j is a positive real number and log is the natural logarithm.
-/

open Real

namespace RippleOfEquallySpacedGaussianImplants

/-- For j > 0, (2j + 1)² − 1 equals 4j(j + 1). At integer j, this is the exponent of q that the harmonic 2j + 1 contributes to A/A_L. -/
theorem ripple_correction_exponent_eq (j : ℝ) (hj : 0 < j) :
    (2 * j + 1) ^ 2 - 1 = 4 * j * (j + 1) := by
  ring

/-- At fixed straggle y > 0, the logarithmic slope z ∂(ln A_L)/∂z of the leading ripple amplitude A_L = 2 exp(−2π²y²/z²) with respect to the spacing z > 0 equals 4π²y²/z². -/
theorem leading_ripple_log_slope_in_spacing (y z : ℝ) (hy : 0 < y) (hz : 0 < z) :
    z * deriv (fun z ↦ log (2 * exp ((-2) * π ^ 2 * y ^ 2 / z ^ 2))) z = 4 * π ^ 2 * y ^ 2 / z ^ 2 := by
  have hder : HasDerivAt (fun z ↦ log (2 * exp ((-2) * π ^ 2 * y ^ 2 / z ^ 2))) _ z :=
    (((hasDerivAt_const _ ((-2) * π ^ 2 * y ^ 2)).fun_div ((hasDerivAt_id' _).fun_pow 2) (by positivity)).exp.const_mul 2).log (by positivity)
  rw [hder.deriv]
  field_simp
  ring

end RippleOfEquallySpacedGaussianImplants
